import Mathlib

/-!
# Branching twins in a tetragonal plate: wall spacing and interface distances

A tetragonal plate lies between two regions of cubic phase and consists of two alternating twin variants. Towards each interface the twins become finer by branching.

In the first theorem, twins of width w halve their width over a height l, and z is the height above the start of this branching cell, measured towards the interface. A needle of the other variant opens at the centre of a twin. Its walls lie at distance x1 = wz/(4l) from that centre, and the twin's old walls lie at distance x2 = w/2 + wz/(4l). These straight wall paths are a premise.

In the second theorem, d is the thickness of the plate and z is the distance of a plane inside it from one interface, so that d − z is its distance from the other.
-/

open Real

namespace BranchingTwinsInATetragonalPlate

/-- At height z in the branching cell, twice the distance between a needle wall and the old wall on the same side equals the initial twin width w. -/
theorem twice_needle_to_old_wall_distance_eq_initial_width (z l w x1 x2 : ℝ) (hz : 0 < z) (hl : 0 < l) (hw : 0 < w) (ex1 : x1 = w * z / (4 * l))
    (ex2 : x2 = w / 2 + w * z / (4 * l)) :
    2 * x2 - 2 * x1 = w := by
  subst ex2 ex1
  ring

/-- The reciprocal distances of a plane from the two interfaces add up to 4/d plus the term (d − 2z)²/(dz(d − z)). -/
theorem sum_of_reciprocal_interface_distances (z d : ℝ) (hz : 0 < z) (hd : 0 < d) (hne : d - z ≠ 0) (hne1 : d * z * (d - z) ≠ 0) :
    1 / z + 1 / (d - z) = 4 / d + (d - 2 * z) ^ 2 / (d * z * (d - z)) := by
  field_simp
  ring

end BranchingTwinsInATetragonalPlate
